import Mathlib

/-!
# Composite fermions near filling 1/(2p): cyclotron orbit and longitudinal resistivity

Spin-polarised two-dimensional electrons near filling 1/(2p) are assumed to form composite fermions with an isotropic Fermi sea, moving semiclassically in a mean effective field B*. In units ħ = e = 1, k is the Fermi wavevector, vv the Fermi speed, Bs the field B*, all positive, and t is time. The velocity direction is at the angle φ = vv·Bs·t/k to the x axis, and the orbit is a circle of radius R* = k/Bs, with x = R* sin φ and y = −R* cos φ measured from its centre.

The symbols sxx, syy and sxy are the composite-fermion conductivities σxx, σyy and σxy, taken positive, with σyx = −σxy. Inverting this tensor gives the longitudinal resistivity σyy/(σxx·σyy + σxy²), which is also that of the electrons, since the attached flux adds only to the Hall resistivity.
-/

open Real

namespace CompositeFermionsNearFillingPCyclotron

/-- On the circular orbit, the time derivative of x = R* sin φ is vv·cos φ, where R* = k/Bs and φ = vv·Bs·t/k. -/
theorem cyclotron_orbit_velocity_x (t k vv Bs : ℝ) (hk : 0 < k) (hvv : 0 < vv) (hBs : 0 < Bs) :
    deriv (fun t ↦ k / Bs * sin (vv * Bs * t / k)) t = vv * cos (vv * Bs * t / k) := by
  have hder : HasDerivAt (fun t ↦ k / Bs * sin (vv * Bs * t / k)) _ t :=
    (((hasDerivAt_id' _).const_mul (vv * Bs)).div_const k).sin.const_mul (k / Bs)
  rw [hder.deriv]
  field_simp

/-- On the circular orbit, the time derivative of y = −R* cos φ is vv·sin φ, where R* = k/Bs and φ = vv·Bs·t/k. -/
theorem cyclotron_orbit_velocity_y (t k vv Bs : ℝ) (hk : 0 < k) (hvv : 0 < vv) (hBs : 0 < Bs) :
    deriv (fun t ↦ (-k) / Bs * cos (vv * Bs * t / k)) t = vv * sin (vv * Bs * t / k) := by
  have hder : HasDerivAt (fun t ↦ (-k) / Bs * cos (vv * Bs * t / k)) _ t :=
    (((hasDerivAt_id' _).const_mul (vv * Bs)).div_const k).cos.const_mul ((-k) / Bs)
  rw [hder.deriv]
  field_simp

/-- At fixed σxx and σxy, the derivative of the longitudinal resistivity σyy/(σxx·σyy + σxy²) with respect to σyy is σxy²/(σxx·σyy + σxy²)². -/
theorem longitudinal_resistivity_deriv_sigma_yy (sxx syy sxy : ℝ) (hsxx : 0 < sxx) (hsyy : 0 < syy) (hsxy : 0 < sxy) :
    deriv (fun syy ↦ syy / (sxx * syy + sxy ^ 2)) syy = sxy ^ 2 / (sxx * syy + sxy ^ 2) ^ 2 := by
  have hder : HasDerivAt (fun syy ↦ syy / (sxx * syy + sxy ^ 2)) _ syy :=
    (hasDerivAt_id' _).fun_div (((hasDerivAt_id' _).const_mul sxx).add_const (sxy ^ 2)) (by positivity)
  rw [hder.deriv]
  ring

end CompositeFermionsNearFillingPCyclotron
